import Mathlib

/-!
# Kinetic energy and two-atom threshold of a four-particle Coulomb system with two masses

Particles 1, 2 (charge +e) and 3, 4 (charge −e) move nonrelativistically with pair energies ±κ/r. Their masses are (M,M,m,m), as in a biexciton, or alternatively (M,m,M,m). Ms is M, ms is m, mus is μ = Mm/(M+m), and ls and lam both denote λ = (M−m)/(M+m). Lengths are in units of ħ²/(μκ) and energies in μκ²/ħ², so a hydrogen-like atom of reduced mass μ′ has ground energy −μ′/(2μ). k1, k2, k3, k4 are the particles' momentum components along one Cartesian axis, in units of μκ/ħ.

For equal masses, the Hylleraas–Ore trial function is the sum of exp(−a·r₁₃−b·r₂₃−b·r₁₄−a·r₂₄) and the same term with a and b interchanged, where a = (1+β)/2 and b = (1−β)/2; s is β². Cross elements are matrix elements between these two terms, with a common factor 8π³ dropped; their integrals are taken as given.
-/

open Real

namespace KineticEnergyAndTwoAtomThreshold

/-- For masses (M, M, m, m), the kinetic energy along one axis equals the mass-independent part (k1² + k2² + k3² + k4²)/4 plus λ times (k3² + k4² − k1² − k2²)/4. -/
theorem biexciton_kinetic_energy_linear_in_mass_asymmetry (Ms ms k1 k2 k3 k4 ls mus : ℝ) (hMs : 0 < Ms) (hms : 0 < ms)
    (els : ls = (Ms - ms) / (Ms + ms)) (emus : mus = Ms * ms / (Ms + ms)) :
    mus * ((k1 ^ 2 + k2 ^ 2) / (2 * Ms) + (k3 ^ 2 + k4 ^ 2) / (2 * ms)) = (k1 ^ 2 + k2 ^ 2 + k3 ^ 2 + k4 ^ 2) / 4 + ls * (k3 ^ 2 + k4 ^ 2 - k1 ^ 2 - k2 ^ 2) / 4 := by
  subst emus els
  field_simp
  ring

/-- The inverse of the mass 2μ is the mean of 1/M and 1/m. -/
theorem inverse_of_twice_reduced_mass_is_mean_inverse_mass (Ms ms mus : ℝ) (hMs : 0 < Ms) (hms : 0 < ms) (emus : mus = Ms * ms / (Ms + ms)) :
    1 / (2 * mus) = (1 / Ms + 1 / ms) / 2 := by
  subst emus
  field_simp
  ring

/-- At zero total momentum, k4 = −k1 − k2 − k3, the coefficient of λ in the biexciton's kinetic energy along one axis equals (k1 + k3)(k2 + k3)/2. -/
theorem asymmetry_term_factorises_at_zero_total_momentum (k1 k2 k3 : ℝ) :
    (k3 ^ 2 + ((-k1) - k2 - k3) ^ 2 - k1 ^ 2 - k2 ^ 2) / 4 = (k1 + k3) * (k2 + k3) / 2 := by
  ring

/-- The expression (1 + s)A/4 − sn for the cross element of one particle's squared momentum equals 21/16 − 3s/4 when the cross elements A = 21/4 of the total attraction and n = 33/16 of the overlap are inserted. -/
theorem kinetic_cross_element_from_attraction_and_overlap (s : ℝ) (hs : 0 < s) :
    (1 + s) * (21 / 4) / 4 - s * 33 / 16 = 21 / 16 - 3 * s / 4 := by
  ring

/-- For masses (M, m, M, m), the kinetic energy along one axis equals the mass-independent part (k1² + k2² + k3² + k4²)/4 plus λ times (k2² + k4² − k1² − k3²)/4. -/
theorem alternating_masses_kinetic_energy_linear_in_mass_asymmetry (Ms ms k1 k2 k3 k4 ls mus : ℝ) (hMs : 0 < Ms) (hms : 0 < ms)
    (els : ls = (Ms - ms) / (Ms + ms)) (emus : mus = Ms * ms / (Ms + ms)) :
    mus * ((k1 ^ 2 + k3 ^ 2) / (2 * Ms) + (k2 ^ 2 + k4 ^ 2) / (2 * ms)) = (k1 ^ 2 + k2 ^ 2 + k3 ^ 2 + k4 ^ 2) / 4 + ls * (k2 ^ 2 + k4 ^ 2 - k1 ^ 2 - k3 ^ 2) / 4 := by
  subst emus els
  field_simp
  ring

/-- The ground energies of the atoms M⁺M⁻ and m⁺m⁻, with reduced masses M/2 and m/2, add up to −1/(1 − λ²). -/
theorem alternating_masses_two_atom_threshold_from_reduced_masses (Ms ms ls mus : ℝ) (hMs : 0 < Ms) (hms : 0 < ms) (hne : 1 - ls ^ 2 ≠ 0)
    (els : ls = (Ms - ms) / (Ms + ms)) (emus : mus = Ms * ms / (Ms + ms)) :
    (-(Ms / 2)) / (2 * mus) - ms / 2 / (2 * mus) = (-1) / (1 - ls ^ 2) := by
  subst emus els
  grind

/-- For positive λ ≠ 1, the ground energies of the atoms M⁺M⁻ and m⁺m⁻, written as −1/(2(1 − λ)) and −1/(2(1 + λ)), add up to −1/(1 − λ²). -/
theorem alternating_masses_two_atom_threshold_from_mass_asymmetry (lam : ℝ) (hlam : 0 < lam) (hne : 2 * (1 - lam) ≠ 0) (hne1 : 1 - lam ^ 2 ≠ 0) :
    (-1) / (2 * (1 - lam)) - 1 / (2 * (1 + lam)) = (-1) / (1 - lam ^ 2) := by
  grind

end KineticEnergyAndTwoAtomThreshold
